import Mathlib

/-!
# Solute in a freezing hemispherical melt: uniform solid and diffusion profile

A hemispherical melt freezes inwards from its curved surface. Content means solute per volume, and the solid forms with k times the melt content at the front, where k is constant and 0 < k < 1. Solid and melt have the same number of atoms per volume.

In the first theorem, melt and solid are each uniform, the solid at k times the current melt content. C0 is the content of the melt before freezing, and f is the fraction of the original volume still molten.

In the other theorems, solute diffuses radially in the melt with constant diffusivity D. The front moves inwards at constant speed v, slow compared with diffusion; r is the current melt radius and C0 the current mean content of the melt. To first order, the built-up profile deviates from this mean by (1 − k)·v·C0/(2·D·r)·(ρ² − 3r²/5) at distance ρ from the centre.
-/

open Real

namespace SoluteInAFreezingHemisphericalMelt

/-- With melt content C0/(k + (1 − k)·f) and solid content k times as large, the average content over melt and solid together is the starting content C0. -/
theorem uniform_solid_solute_balance (k C0 f : ℝ) (hk : 0 < k) (hC0 : 0 < C0) (hf : 0 < f) (hne : k + (1 - k) * f ≠ 0) :
    C0 / (k + (1 - k) * f) * (f + k * (1 - f)) = C0 := by
  field_simp
  ring

/-- In the first-order diffusion profile, the content at the front minus the content at the centre is C0·(1 − k)·v·r/(2·D). -/
theorem front_centre_content_difference (r k C0 v D : ℝ) (hr : 0 < r) (hk : 0 < k) (hC0 : 0 < C0) (hv : 0 < v) (hD : 0 < D) :
    (1 - k) * v * C0 / (2 * D * r) * (r ^ 2 - 3 * r ^ 2 / 5) - (1 - k) * v * C0 / (2 * D * r) * (0 ^ 2 - 3 * r ^ 2 / 5) = C0 * (1 - k) * v * r / (2 * D) := by
  field_simp
  ring

/-- In the first-order diffusion profile, the content at the front minus the mean content of the melt is C0·(1 − k)·v·r/(5·D). -/
theorem front_deviation_from_mean_content (r k C0 v D : ℝ) (hr : 0 < r) (hk : 0 < k) (hC0 : 0 < C0) (hv : 0 < v) (hD : 0 < D) :
    (1 - k) * v * C0 / (2 * D * r) * (r ^ 2 - 3 * r ^ 2 / 5) = C0 * (1 - k) * v * r / (5 * D) := by
  field_simp
  ring

end SoluteInAFreezingHemisphericalMelt
